import Mathlib

/-!
# Occupation factors for optical-phonon scattering of holes in a Ge inversion layer

Holes in the inversion layer of a Ge pMOS device scatter between subbands by absorbing or emitting optical phonons of a single frequency ω. The phonons are in equilibrium at temperature T, and the holes have a Fermi distribution with chemical potential μ, apart from a small deviation that is odd in the in-plane wavevector. Hole energy E is counted away from the valence-band edge. In the theorems, x is the phonon energy divided by the thermal energy, ħω/(k_B T), and en is (E − μ)/(k_B T) for the initial hole state. Thus 1/(exp x − 1) is the phonon occupation N, and 1/(1 + exp en) is the hole occupation f(E). The final state has en + x after absorption and en − x after emission.
-/

open Real

namespace OccupationFactorsForOpticalPhononScattering

/-- For absorption, the phonon occupation times the ratio of the empty fractions of the final and initial hole states equals the phonon occupation plus the hole occupation at the final energy, N + f(E + ħω). -/
theorem absorption_weight_eq_phonon_plus_final_hole_occupation (x en : ℝ) (hx : 0 < x) (hne : 1 - 1 / (1 + exp en) ≠ 0) (hne1 : exp x - 1 ≠ 0) :
    1 / (exp x - 1) * (1 - 1 / (1 + exp (en + x))) / (1 - 1 / (1 + exp en)) = 1 / (exp x - 1) + 1 / (1 + exp (en + x)) := by
  simp only [Real.exp_add, Real.exp_sub, Real.exp_neg]
  field_simp
  ring

/-- For emission, N + 1 times the ratio of the empty fractions of the final and initial hole states equals N + 1 minus the hole occupation at the final energy, N + 1 − f(E − ħω). -/
theorem emission_weight_eq_phonon_plus_one_minus_final_hole_occupation (x en : ℝ) (hx : 0 < x) (hne : 1 - 1 / (1 + exp en) ≠ 0) (hne1 : exp x - 1 ≠ 0) :
    (1 / (exp x - 1) + 1) * (1 - 1 / (1 + exp (en - x))) / (1 - 1 / (1 + exp en)) = 1 / (exp x - 1) + 1 - 1 / (1 + exp (en - x)) := by
  simp only [Real.exp_add, Real.exp_sub, Real.exp_neg]
  field_simp
  ring

end OccupationFactorsForOpticalPhononScattering
